import Mathlib

/-!
# Electrostatic Cost of an Electron and Fermi–Dirac Occupation

Two subsystems hold electrons and fixed positive charges in a medium with linear dielectric response. Subsystem i (1 or 2) has Ni electrons and Zi fixed positive elementary charges, so its net charge is Qi = qs·(Zi − Ni), where qs > 0 is the elementary charge. The coefficients P11, P12 = P21 and P22 give the electrostatic potentials φ1 = P11·Q1 + P12·Q2 and φ2 = P12·Q1 + P22·Q2. The electrostatic energy is W = (P11·Q1² + 2·P12·Q1·Q2 + P22·Q2²)/2, with the electron numbers treated as continuous.

For independent electrons in a parabolic conduction band, y = exp((E_F − E)/kT), where E_F is the Fermi level, E the energy of an orbital, k Boltzmann's constant and T the temperature. The mean occupation of the orbital is y/(1 + y).
-/

open Real

namespace ElectrostaticCostOfAnElectronAnd

/-- The derivative of the electrostatic energy W with respect to the electron number N1, at fixed N2, is −qs·φ1. -/
theorem deriv_electrostatic_energy_eq_neg_charge_mul_potential (qs Z1 Z2 N1 N2 P11 P12 P22 : ℝ) (hqs : 0 < qs) (hZ1 : 0 < Z1) (hZ2 : 0 < Z2)
    (hN1 : 0 < N1) (hN2 : 0 < N2) (hP11 : 0 < P11) (hP12 : 0 < P12) (hP22 : 0 < P22) :
    deriv (fun N1 ↦ (P11 * (qs * (Z1 - N1)) ^ 2 + 2 * P12 * qs * (Z1 - N1) * qs * (Z2 - N2) + P22 * (qs * (Z2 - N2)) ^ 2) / 2) N1 = (-qs) * (P11 * qs * (Z1 - N1) + P12 * qs * (Z2 - N2)) := by
  have hder : HasDerivAt (fun N1 ↦ (P11 * (qs * (Z1 - N1)) ^ 2 + 2 * P12 * qs * (Z1 - N1) * qs * (Z2 - N2) + P22 * (qs * (Z2 - N2)) ^ 2) / 2) _ N1 :=
    (((((((hasDerivAt_id' _).const_sub Z1).const_mul qs).fun_pow 2).const_mul P11).fun_add (((((hasDerivAt_id' _).const_sub Z1).const_mul (2 * P12 * qs)).mul_const qs).mul_const (Z2 - N2))).add_const (P22 * (qs * (Z2 - N2)) ^ 2)).div_const 2
  rw [hder.deriv]
  ring

/-- The Fermi–Dirac occupation y/(1 + y) differs from y − y² by exactly y³/(1 + y). -/
theorem fermi_dirac_occupation_sub_two_terms (y : ℝ) (hy : 0 < y) :
    y / (1 + y) - (y - y ^ 2) = y ^ 3 / (1 + y) := by
  field_simp
  ring

end ElectrostaticCostOfAnElectronAnd
